import Mathlib

/-!
# Trap occupancy and carrier densities in a semiconductor under injection

A uniform, non-degenerate semiconductor contains traps with a single level and is held in steady state under carrier injection. Emission coefficients keep their equilibrium values. The capture coefficients are cn for electrons and cp for holes. The electron and hole densities under injection are n and p, and fs is the fraction of traps occupied by an electron. y1 and z1p are the equilibrium electron and hole densities for which the traps would be half filled. The actual equilibrium densities are xn for electrons and xp for holes, so that z1p equals xn·xp/y1 and the equilibrium occupancy is xn/(xn + y1). xd is the excess density, taken as equal for electrons and holes, which gives the densities xn + xd and xp + xd.
-/

open Real

namespace TrapOccupancyAndCarrierDensitiesIn

/-- With the trap occupancy fs given by the stated formula, the net electron capture rate per trap equals the net hole capture rate per trap. -/
theorem trap_occupancy_balances_electron_and_hole_capture (cn cp y1 n p z1p fs : ℝ) (hcn : 0 < cn) (hcp : 0 < cp) (hy1 : 0 < y1) (hn : 0 < n)
    (hp : 0 < p) (hz1p : 0 < z1p)
    (efs : fs = (cn * n + cp * z1p) / (cn * (n + y1) + cp * (p + z1p))) :
    cn * (n * (1 - fs) - y1 * fs) - cp * (p * fs - z1p * (1 - fs)) = 0 := by
  subst efs
  field_simp
  ring

/-- When electrons and holes have the same excess density xd, the steady-state trap occupancy minus its equilibrium value equals xd times cn·(equilibrium empty fraction) − cp·(equilibrium filled fraction), divided by the denominator of the occupancy formula. -/
theorem trap_occupancy_change_at_equal_excess_densities (xn xp xd cn cp y1 : ℝ) (hxn : 0 < xn) (hxp : 0 < xp) (hxd : 0 < xd) (hcn : 0 < cn)
    (hcp : 0 < cp) (hy1 : 0 < y1) :
    (cn * (xn + xd) + cp * xn * xp / y1) / (cn * (xn + xd + y1) + cp * (xp + xd + xn * xp / y1)) - xn / (xn + y1) = xd * (cn * (1 - xn / (xn + y1)) - cp * xn / (xn + y1)) / (cn * (xn + y1 + xd) + cp * (xp + xn * xp / y1 + xd)) := by
  field_simp
  ring

/-- The electron share of the total carrier density, (xn + xd)/(xn + xp + 2·xd), has the derivative (xp − xn)/(xn + xp + 2·xd)² with respect to the common excess density xd. -/
theorem deriv_electron_share_of_carriers_wrt_excess_density (xn xp xd : ℝ) (hxn : 0 < xn) (hxp : 0 < xp) (hxd : 0 < xd) :
    deriv (fun xd ↦ (xn + xd) / (xn + xp + 2 * xd)) xd = (xp - xn) / (xn + xp + 2 * xd) ^ 2 := by
  have hder : HasDerivAt (fun xd ↦ (xn + xd) / (xn + xp + 2 * xd)) _ xd :=
    ((hasDerivAt_id' _).const_add xn).fun_div (((hasDerivAt_id' _).const_mul 2).const_add (xn + xp)) (by positivity)
  rw [hder.deriv]
  ring

end TrapOccupancyAndCarrierDensitiesIn
